import Mathlib

/-!
# Line positions in the R and P branches of a vibrational band of a linear molecule

A linear molecule such as CO₂ absorbs light in a band between two vibrational levels. In each level it is a rigid rotor whose rotational energy, in wavenumbers, is BJ(J+1). A line's wavenumber is the band origin plus the upper minus the lower rotational energy. From the lower rotational level J, the line R(J) leads to J+1 and the line P(J) to J−1. The running index is m = J+1 for R(J) and m = −J for P(J).

In the theorems, nus is the band origin ν₀, Bus is the upper rotational constant B′, and Bls is the lower rotational constant B″, all positive reals. In the first two, Js is the lower level's J, taken as a positive real. In the third, ms is the running index m, assumed positive there, as in the R branch.
-/

open Real

namespace LinePositionsInTheRAnd

/-- The wavenumber of R(J), ν₀ + B′(J+1)(J+2) − B″J(J+1), equals ν₀ + (B′+B″)(J+1) + (B′−B″)(J+1)². -/
theorem r_branch_wavenumber_quadratic_in_j_plus_one (nus Bus Bls Js : ℝ) (hnus : 0 < nus) (hBus : 0 < Bus) (hBls : 0 < Bls) (hJs : 0 < Js) :
    nus + Bus * (Js + 1) * (Js + 2) - Bls * Js * (Js + 1) = nus + (Bus + Bls) * (Js + 1) + (Bus - Bls) * (Js + 1) ^ 2 := by
  ring

/-- The wavenumber of P(J), ν₀ + B′(J−1)J − B″J(J+1), equals ν₀ − (B′+B″)J + (B′−B″)J². -/
theorem p_branch_wavenumber_quadratic_in_j (nus Bus Bls Js : ℝ) (hnus : 0 < nus) (hBus : 0 < Bus) (hBls : 0 < Bls) (hJs : 0 < Js) :
    nus + Bus * (Js - 1) * Js - Bls * Js * (Js + 1) = nus - (Bus + Bls) * Js + (Bus - Bls) * Js ^ 2 := by
  ring

/-- For positive m, the line position ν₀ + (B′+B″)m + (B′−B″)m² equals the mean of the same expression at m−1 and at m+1, minus (B′−B″). -/
theorem wavenumber_eq_mean_of_neighbours_minus_rotational_constant_difference (nus Bus Bls ms : ℝ) (hnus : 0 < nus) (hBus : 0 < Bus) (hBls : 0 < Bls) (hms : 0 < ms) :
    nus + (Bus + Bls) * ms + (Bus - Bls) * ms ^ 2 = (2 * nus + (Bus + Bls) * (ms - 1 + (ms + 1)) + (Bus - Bls) * ((ms - 1) ^ 2 + (ms + 1) ^ 2)) / 2 - (Bus - Bls) := by
  ring

end LinePositionsInTheRAnd
